import Mathlib

/-!
# Velocity derivatives of a polynomial-weighted drifting Maxwellian

A monatomic ideal vapour evaporates steadily from a flat melt surface. Beyond the Knudsen layer, the thin region where collisions reshape the velocity distribution, the vapour has temperature T and drifts away from the surface at speed u. Its velocities there follow a drifting Maxwellian with the thermal speed w = √(2k_BT/m), where m is the mass of an atom and k_B is Boltzmann's constant.

In the theorems, x is the velocity component of an atom along the surface normal, divided by w and positive away from the melt. The speed ratio is s = u/w, taken as positive. The factor exp(−(x − s)²) is the dependence of the Maxwellian on x, without its normalization.
-/

open Real

namespace VelocityDerivativesOfAPolynomialWeighted

/-- The derivative of x² exp(−(x − s)²) with respect to the scaled normal velocity x is 2x(1 + sx − x²) exp(−(x − s)²). -/
theorem deriv_sq_mul_drifting_gaussian (x s : ℝ) (hs : 0 < s) :
    deriv (fun x ↦ x ^ 2 * exp (-(x - s) ^ 2)) x = 2 * x * (1 + s * x - x ^ 2) * exp (-(x - s) ^ 2) := by
  have hder : HasDerivAt (fun x ↦ x ^ 2 * exp (-(x - s) ^ 2)) _ x :=
    ((hasDerivAt_id' _).fun_pow 2).fun_mul (((hasDerivAt_id' _).sub_const s).fun_pow 2).fun_neg.exp
  rw [hder.deriv]
  ring

/-- The derivative of (1 − 2sx) exp(−(x − s)²) with respect to the scaled normal velocity x is 2x(2sx − 1 − 2s²) exp(−(x − s)²). -/
theorem deriv_linear_mul_drifting_gaussian (x s : ℝ) (hs : 0 < s) :
    deriv (fun x ↦ (1 - 2 * s * x) * exp (-(x - s) ^ 2)) x = 2 * x * (2 * s * x - 1 - 2 * s ^ 2) * exp (-(x - s) ^ 2) := by
  have hder : HasDerivAt (fun x ↦ (1 - 2 * s * x) * exp (-(x - s) ^ 2)) _ x :=
    (((hasDerivAt_id' _).const_mul (2 * s)).const_sub 1).fun_mul (((hasDerivAt_id' _).sub_const s).fun_pow 2).fun_neg.exp
  rw [hder.deriv]
  ring

end VelocityDerivativesOfAPolynomialWeighted
